import Mathlib

/-!
# Wigner 6j symbols as Racah polynomials: parameter identities

Angular momenta a, b, c couple to a total d through the resultant x of (a,b) or f of (b,c). The overlap of these bases is proportional to a 6j symbol. By symmetry, p = a+b−c−d, q = b+d−a−c, r = a+d−b−c and N = 2c can be taken as non-negative integers, and sig = p+q+r+N. The indices s, n = 0,…,N label x = (q+r)/2+s and f = (p+q)/2+n.

Racah's formula gives the 6j symbol as a prefactor times a ₄F₃ series with upper parameters −n, −s, −p−n, −r−s and lower parameters q+1, N−s−n+1, −sig−s−n−1. Whipple's transformation turns this into a Racah polynomial in λ_s = s(s+q+r+1). Its term k contains the rising factorials (−s)ₖ(s+q+r+1)ₖ, whose factors are indexed by j = 0,…,k−1. The theorems take all variables real and, except j, positive.
-/

open Real

namespace WignerJSymbolsAsRacahPolynomials

/-- With sig = p+q+r+N, the lower parameters q+1, N−s−n+1, −sig−s−n−1 add up to one more than the upper parameters −n, −s, −p−n, −r−s. This is the balance condition for the ₄F₃ series. -/
theorem racah_series_parameters_balanced (p q r n N s sig : ℝ) (hp : 0 < p) (hq : 0 < q) (hr : 0 < r) (hn : 0 < n) (hN : 0 < N)
    (hs : 0 < s) (esig : sig = p + q + r + N) :
    q + 1 + (N - s - n + 1) + ((-sig) - s - n - 1) = 1 + ((-n) - s - p - n - r - s) := by
  subst esig
  ring

/-- The product of the factors j−s and j+s+q+r+1 of the two rising factorials equals λ_j − λ_s, where λ_j = j(j+q+r+1). -/
theorem paired_factors_eq_lambda_difference (q r s j : ℝ) (hq : 0 < q) (hr : 0 < r) (hs : 0 < s) :
    (j - s) * (j + s + q + r + 1) = j * (j + q + r + 1) - s * (s + q + r + 1) := by
  ring

/-- For the resultant x = (q+r)/2+s, the quantity x(x+1) minus its value at the lowest resultant (q+r)/2 = d−c equals λ_s = s(s+q+r+1). -/
theorem lambda_eq_shifted_squared_angular_momentum (q r s : ℝ) (hq : 0 < q) (hr : 0 < r) (hs : 0 < s) :
    ((q + r) / 2 + s) * ((q + r) / 2 + s + 1) - (q + r) / 2 * ((q + r) / 2 + 1) = s * (s + q + r + 1) := by
  ring

end WignerJSymbolsAsRacahPolynomials
